import Mathlib

/-!
# Counting singlet and triplet electron pairs in a state of spin S

A normalised, antisymmetric wavefunction of Nn electrons is an eigenfunction of the squared total spin Ŝ² with eigenvalue Ss(Ss+1). Its numbers of singlet and triplet pairs are the expectation values of the projectors 1/4 − sᵢ·sⱼ and 3/4 + sᵢ·sⱼ, summed over the Nn(Nn−1)/2 unordered pairs. Here sᵢ is the spin of electron i, and Ŝ² = 3Nn/4 + 2Σ sᵢ·sⱼ, summed over the same pairs.

A high-spin determinant has nc doubly occupied orbitals and nop singly occupied orbitals of spin α, all orthonormal, so Nn = 2nc + nop and Ss = nop/2. By the Slater–Condon rules, each doubly occupied orbital contributes 1 to the singlet count, each pair of such orbitals 1, and each combination of a doubly and a singly occupied orbital 1/2.

The theorems prove algebraic steps from these premises, with all variables taken as positive real numbers.
-/

open Real

namespace CountingSingletAndTripletElectronPairs

/-- The singlet count, written as one quarter of the number of pairs minus the summed spin products (Ss(Ss+1) − 3Nn/4)/2, equals Nn(Nn+2)/8 − Ss(Ss+1)/2. -/
theorem singlet_pair_count_closed_form (Nn Ss : ℝ) (hNn : 0 < Nn) (hSs : 0 < Ss) :
    Nn * (Nn - 1) / 8 - (Ss * (Ss + 1) - 3 * Nn / 4) / 2 = Nn * (Nn + 2) / 8 - Ss * (Ss + 1) / 2 := by
  ring

/-- Subtracting the singlet count from the total of Nn(Nn−1)/2 pairs leaves the triplet count 3Nn(Nn−2)/8 + Ss(Ss+1)/2. -/
theorem triplet_pair_count_closed_form (Nn Ss : ℝ) (hNn : 0 < Nn) (hSs : 0 < Ss) :
    Nn * (Nn - 1) / 2 - (Nn * (Nn + 2) / 8 - Ss * (Ss + 1) / 2) = 3 * Nn * (Nn - 2) / 8 + Ss * (Ss + 1) / 2 := by
  ring

/-- Raising the spin from Ss to Ss+1 increases the term Ss(Ss+1)/2, which is subtracted in the singlet count and added in the triplet count, by Ss+1. -/
theorem spin_term_increase_on_raising_spin_by_one (Ss : ℝ) (hSs : 0 < Ss) :
    (Ss + 1) * (Ss + 2) / 2 - Ss * (Ss + 1) / 2 = Ss + 1 := by
  ring

/-- The three orbital contributions to the singlet count of a high-spin determinant, nc, nc(nc−1)/2 and nc·nop/2, add up to nc(nc+nop+1)/2. -/
theorem determinant_singlet_count_closed_form (nc nop : ℝ) (hnc : 0 < nc) (hnop : 0 < nop) :
    nc + nc * (nc - 1) / 2 + nc * nop / 2 = nc * (nc + nop + 1) / 2 := by
  ring

/-- For 2nc + nop electrons with spin nop/2, the general singlet-count formula equals the sum of the orbital contributions in the high-spin determinant. -/
theorem singlet_formula_agrees_with_determinant_count (nc nop : ℝ) (hnc : 0 < nc) (hnop : 0 < nop) :
    (2 * nc + nop) * (2 * nc + nop + 2) / 8 - nop / 2 * (nop / 2 + 1) / 2 = nc + nc * (nc - 1) / 2 + nc * nop / 2 := by
  ring

/-- For nop open-shell electrons taken alone, with spin nop/2, the electron-number term nop(nop+2)/8 of the singlet count equals the spin term, so the count, which is their difference, is zero. -/
theorem high_spin_open_shell_singlet_count_vanishes (nop : ℝ) (hnop : 0 < nop) :
    nop * (nop + 2) / 8 = nop / 2 * (nop / 2 + 1) / 2 := by
  ring

end CountingSingletAndTripletElectronPairs
